import Mathlib

/-!
# Poiseuille flow and the sieving of hard spheres in a cylindrical pore

An incompressible Newtonian liquid of viscosity et flows through a straight cylindrical membrane pore of radius bs and length Ls under a pressure drop dps. The flow is steady, laminar and fully developed, without slip at the wall. Qs is the volume flow rate, Us the mean velocity, and us the axial velocity at distance r from the axis. The Poiseuille expressions for these three are taken as hypotheses.

Dilute rigid spheres of radius a < bs follow the undisturbed flow without diffusion and feel the wall only through contact. Their centres enter at the feed concentration wherever they fit. With the relative gap y = (bs − a)/bs, the sieving coefficient (permeate concentration divided by feed concentration) is 2y² − y⁴ in this model; this expression is taken as given.
-/

open Real

namespace PoiseuilleFlowAndTheSievingOf

/-- The Poiseuille flow rate Qs = π·bs⁴·dps/(8·et·Ls), divided by the pore cross-section π·bs², equals the mean velocity Us = dps·bs²/(8·et·Ls). -/
theorem flow_rate_div_cross_section_eq_mean_velocity (bs et dps Ls Qs Us : ℝ) (hbs : 0 < bs) (het : 0 < et) (hdps : 0 < dps) (hLs : 0 < Ls)
    (eQs : Qs = π * bs ^ 4 * dps / (8 * et * Ls)) (eUs : Us = dps * bs ^ 2 / (8 * et * Ls)) :
    Qs / (π * bs ^ 2) = Us := by
  subst eUs eQs
  field_simp

/-- The Poiseuille profile us = dps·(bs² − r²)/(4·et·Ls) can be written as us = 2·Us·(1 − r²/bs²), where Us = dps·bs²/(8·et·Ls) is the mean velocity. -/
theorem poiseuille_profile_in_terms_of_mean_velocity (r bs et dps Ls Us us : ℝ) (hr : 0 < r) (hbs : 0 < bs) (het : 0 < et) (hdps : 0 < dps)
    (hLs : 0 < Ls) (eUs : Us = dps * bs ^ 2 / (8 * et * Ls))
    (eus : us = dps * (bs ^ 2 - r ^ 2) / (4 * et * Ls)) :
    us = 2 * Us * (1 - r ^ 2 / bs ^ 2) := by
  subst eus eUs
  field_simp
  ring

/-- For a positive relative gap y, the sieving coefficient 2y² − y⁴ divided by its leading small-gap term 2y² equals 1 − y²/2. -/
theorem sieving_coefficient_div_leading_term (y : ℝ) (hy : 0 < y) :
    (2 * y ^ 2 - y ^ 4) / (2 * y ^ 2) = 1 - y ^ 2 / 2 := by
  field_simp

end PoiseuilleFlowAndTheSievingOf
